import Mathlib

/-!
# Surface concentration and hydrogen loss in recombination-limited outgassing

A slab of thickness d loses hydrogen through both faces, without trapping or uptake from the gas. The H atoms have the mean concentration m and the constant diffusivity Df. Each face emits an H₂ flux kr·c_s², where kr is the recombination coefficient and c_s the concentration of H atoms at the surface, so m changes at the rate −(4·kr/d)·c_s². Diffusion is fast enough for the concentration to be nearly uniform, and to leading order it falls at the same rate everywhere. At the distance x from the midplane it is then m + 2·kr·m²/(Df·d)·(d²/12 − x²). The variable q is the reciprocal diffusivity 1/Df, with q = 0 for a flat profile.
-/

open Real

namespace SurfaceConcentrationAndHydrogenLossIn

/-- At the face x = d/2, the parabolic concentration profile has the value m·(1 − kr·m·d/(3·Df)). -/
theorem surface_concentration_of_parabolic_profile (d kr Df m : ℝ) (hd : 0 < d) (hkr : 0 < kr) (hDf : 0 < Df) (hm : 0 < m) :
    m + 2 * kr * m ^ 2 / (Df * d) * (d ^ 2 / 12 - (d / 2) ^ 2) = m * (1 - kr * m * d / (3 * Df)) := by
  field_simp
  ring

/-- With the surface concentration m·(1 − kr·m·d·q/3), the rate of change of the mean concentration has the derivative 8·kr²·m³/3 with respect to q at q = 0, with m held fixed. -/
theorem deriv_mean_concentration_rate_at_zero_reciprocal_diffusivity (d kr m : ℝ) (hd : 0 < d) (hkr : 0 < kr) (hm : 0 < m) :
    deriv (fun q ↦ (-(4 * kr / d)) * (m * (1 - kr * m * d * q / 3)) ^ 2) 0 = 8 * kr ^ 2 * m ^ 3 / 3 := by
  have hder : HasDerivAt (fun q ↦ (-(4 * kr / d)) * (m * (1 - kr * m * d * q / 3)) ^ 2) _ 0 :=
    ((((((hasDerivAt_id' _).const_mul (kr * m * d)).div_const 3).const_sub 1).const_mul m).fun_pow 2).const_mul (-(4 * kr / d))
  rw [hder.deriv]
  field_simp
  ring

end SurfaceConcentrationAndHydrogenLossIn
